import Mathlib

/-!
# Vacancy accumulation at a blocking end: two Laplace-transform identities

Electromigration drives vacancies in an aluminium stripe x ≥ 0 toward a blocking end at x = 0, with constant drift speed v and diffusivity D, without sources, sinks or stress gradients. The concentration c is initially c₀ everywhere. With ξ = vx/D, τ = v²t/D and u = c/c₀, the model is ∂u/∂τ = ∂²u/∂ξ² + ∂u/∂ξ, with ∂u/∂ξ + u = 0 at ξ = 0.

In the theorems, p > 0 is the Laplace variable conjugate to τ. The bounded transform of u is 1/p + Amp·exp(−qq·ξ), where qq = 1/2 + √(p + 1/4) is the decay constant in ξ and Amp = qq/p² is the amplitude fixed by the zero-flux condition. These expressions for qq and Amp are taken as premises. The supersaturation at the end, S = c(0,t)/c₀, starts at 1, so p·Amp is the transform of dS/dτ.
-/

open Real

namespace VacancyAccumulationAtABlockingEnd

/-- For p > 0, the decay constant qq = 1/2 + √(p + 1/4) satisfies qq(qq − 1) = p, the characteristic equation of the transformed drift–diffusion equation. -/
theorem decay_constant_solves_characteristic_equation (p qq : ℝ) (hp : 0 < p) (eqq : qq = 1 / 2 + √(p + 1 / 4)) :
    qq * (qq - 1) = p := by
  subst eqq
  grind

/-- For p > 0, with qq = 1/2 + √(p + 1/4) and Amp = qq/p², the transform p·Amp of the supersaturation rate dS/dτ equals 1/(2p) + 1/√(p + 1/4) + 1/(4p√(p + 1/4)). -/
theorem supersaturation_rate_transform_splits_into_three_terms (p qq Amp : ℝ) (hp : 0 < p) (eqq : qq = 1 / 2 + √(p + 1 / 4)) (eAmp : Amp = qq / p ^ 2) :
    p * Amp = 1 / (2 * p) + 1 / √(p + 1 / 4) + 1 / (4 * p * √(p + 1 / 4)) := by
  subst eAmp eqq
  grind

end VacancyAccumulationAtABlockingEnd
